import Mathlib

/-!
# Algebraic steps for the static structure factor of ideal Bose and Fermi gases

An ideal quantum gas is in grand canonical equilibrium at inverse temperature β and fugacity z (z < 1 for bosons). A mode with wave vector k and energy ε_k has the weight w = z·exp(−βε_k) per particle. Its partition function is 1/(1−w) for bosons and 1+w for fermions. The symbols u and v are the weights of modes k and k+q, so v/u = exp(−βΔ) with Δ = ε_(k+q) − ε_k.

Q = q/k_F, where k_F is the Fermi wave number. For fermions at zero temperature, the static structure factor S(q) is one minus the overlap fraction of two Fermi spheres with centres a distance q apart.

For light scattered through an angle θ, y = sin(θ/2), so cos θ = 1−2y². A lone atom is assumed to scatter with the dipole pattern 1+cos²θ.
-/

open Real

namespace AlgebraicStepsForTheStaticStructure

/-- Applying w·d/dw to −ln(1−w), the logarithm of the partition function of a bosonic mode, gives the Bose–Einstein occupation w/(1−w). -/
theorem bose_mean_occupation_from_log_partition (w : ℝ) (hw : 0 < w) (hne : 1 - w ≠ 0) :
    w * deriv (fun w ↦ -log (1 - w)) w = w / (1 - w) := by
  have hder : HasDerivAt (fun w ↦ -log (1 - w)) _ w :=
    (((hasDerivAt_id' _).const_sub 1).log hne).fun_neg
  rw [hder.deriv]
  ring

/-- Applying w·d/dw to ln(1+w), the logarithm of the partition function of a fermionic mode, gives the Fermi–Dirac occupation w/(1+w). -/
theorem fermi_mean_occupation_from_log_partition (w : ℝ) (hw : 0 < w) :
    w * deriv (fun w ↦ log (1 + w)) w = w / (1 + w) := by
  have hder : HasDerivAt (fun w ↦ log (1 + w)) _ w :=
    ((hasDerivAt_id' _).const_add 1).log (by positivity)
  rw [hder.deriv]
  ring

/-- Applying w·d/dw to the Bose–Einstein occupation n_k = w/(1−w) gives n_k(1+n_k), the expression for the variance of the occupation. -/
theorem bose_occupation_variance_as_derivative (w : ℝ) (hw : 0 < w) (hne : 1 - w ≠ 0) :
    w * deriv (fun w ↦ w / (1 - w)) w = w / (1 - w) * (1 + w / (1 - w)) := by
  have hder : HasDerivAt (fun w ↦ w / (1 - w)) _ w :=
    (hasDerivAt_id' _).fun_div ((hasDerivAt_id' _).const_sub 1) hne
  rw [hder.deriv]
  field_simp
  ring

/-- Applying w·d/dw to the Fermi–Dirac occupation n_k = w/(1+w) gives n_k(1−n_k), the expression for the variance of the occupation. -/
theorem fermi_occupation_variance_as_derivative (w : ℝ) (hw : 0 < w) :
    w * deriv (fun w ↦ w / (1 + w)) w = w / (1 + w) * (1 - w / (1 + w)) := by
  have hder : HasDerivAt (fun w ↦ w / (1 + w)) _ w :=
    (hasDerivAt_id' _).fun_div ((hasDerivAt_id' _).const_add 1) (by positivity)
  rw [hder.deriv]
  field_simp

/-- One minus the ratio of 4π/3 − πQ + πQ³/12 to 4π/3 equals 3Q/4 − Q³/16. In units of k_F³, the first quantity is the common volume of the two Fermi spheres for Q < 2, and the second is the volume of one sphere. -/
theorem one_minus_fermi_sphere_overlap_fraction (Q : ℝ) (hQ : 0 < Q) :
    1 - (4 * π / 3 - π * Q + π * Q ^ 3 / 12) / (4 * π / 3) = 3 * Q / 4 - Q ^ 3 / 16 := by
  field_simp
  ring

/-- The Bose–Einstein occupations n_k = u/(1−u) and n_(k+q) = v/(1−v) satisfy n_k − n_(k+q) = n_k(1+n_(k+q))(1−v/u). -/
theorem bose_occupation_difference_factorization (u v : ℝ) (hu : 0 < u) (hv : 0 < v) (hne : 1 - u ≠ 0) (hne1 : 1 - v ≠ 0) :
    u / (1 - u) - v / (1 - v) = u / (1 - u) * (1 + v / (1 - v)) * (1 - v / u) := by
  field_simp
  ring

/-- The Fermi–Dirac occupations n_k = u/(1+u) and n_(k+q) = v/(1+v) satisfy n_k − n_(k+q) = n_k(1−n_(k+q))(1−v/u). -/
theorem fermi_occupation_difference_factorization (u v : ℝ) (hu : 0 < u) (hv : 0 < v) :
    u / (1 + u) - v / (1 + v) = u / (1 + u) * (1 - v / (1 + v)) * (1 - v / u) := by
  field_simp
  ring

/-- With cos θ = 1−2y², the dipole scattering weight per unit y, 3y(1+cos²θ)/2, equals 3y(1 − 2y² + 2y⁴). -/
theorem dipole_weight_in_half_angle_sine (y : ℝ) (hy : 0 < y) :
    3 * y * (1 + (1 - 2 * y ^ 2) ^ 2) / 2 = 3 * y * (1 - 2 * y ^ 2 + 2 * y ^ 4) := by
  ring

end AlgebraicStepsForTheStaticStructure
